import Mathlib

/-!
# Elastic Binary Collisions: Kinetic Energy, Deflection and Momentum Loss

Two particles of masses m1 and m2 collide elastically, in classical nonrelativistic motion. For the splitting of the kinetic energy, u and w are the velocities of particles 1 and 2 along a common line, both in the positive direction.

In the deflection and momentum relations, particle 2 is initially at rest and particle 1 arrives with speed g along the x axis. The angle chi lies between the relative velocities (particle 1 minus particle 2) before and after the collision. The x and y components of particle 1's final velocity, ax and ay, are given in terms of chi as premises.

The mass ratio m1/m2 is r. With particle 2 initially at rest, 2r/(1 + r)² is the fraction of its kinetic energy that particle 1 loses at chi = π/2, and 2r is the approximation to it for a light projectile.
-/

open Real

namespace ElasticBinaryCollisionsKineticEnergyDeflection

/-- For two particles moving in the same direction along a line, the total kinetic energy is the kinetic energy of the centre-of-mass motion plus that of the relative motion. -/
theorem kinetic_energy_eq_center_of_mass_add_relative (m1 m2 u w : ℝ) (hm1 : 0 < m1) (hm2 : 0 < m2) (hu : 0 < u) (hw : 0 < w) :
    m1 * u ^ 2 / 2 + m2 * w ^ 2 / 2 = (m1 * u + m2 * w) ^ 2 / (2 * (m1 + m2)) + m1 * m2 * (u - w) ^ 2 / (2 * (m1 + m2)) := by
  field_simp
  ring

/-- The component of particle 1's final velocity perpendicular to the final relative velocity is, in magnitude, m1/m2 times its component perpendicular to the incident direction. -/
theorem final_velocity_perpendicular_components_ratio (m1 m2 g chi ax ay : ℝ) (hm1 : 0 < m1) (hm2 : 0 < m2) (hg : 0 < g) (hchi : 0 < chi)
    (eax : ax = g * (m1 + m2 * cos chi) / (m1 + m2))
    (eay : ay = g * m2 * sin chi / (m1 + m2)) :
    ax * sin chi - ay * cos chi = m1 * ay / m2 := by
  subst eay eax
  field_simp
  ring

/-- The forward momentum lost by particle 1 in the collision is the reduced mass m1 m2/(m1 + m2) times g(1 − cos chi). -/
theorem forward_momentum_loss_eq (m1 m2 g chi ax : ℝ) (hm1 : 0 < m1) (hm2 : 0 < m2) (hg : 0 < g) (hchi : 0 < chi)
    (eax : ax = g * (m1 + m2 * cos chi) / (m1 + m2)) :
    m1 * (g - ax) = m1 * m2 * g * (1 - cos chi) / (m1 + m2) := by
  subst eax
  field_simp
  ring

/-- The light-projectile approximation 2r exceeds the energy-loss fraction 2r/(1 + r)² by the relative amount 2r + r². -/
theorem light_projectile_approximation_relative_excess (r : ℝ) (hr : 0 < r) :
    2 * r / (2 * r / (1 + r) ^ 2) - 1 = 2 * r + r ^ 2 := by
  field_simp
  ring

end ElasticBinaryCollisionsKineticEnergyDeflection
